import Mathlib

/-!
# Hydrogen passivation of interface defects: the open fraction and its change with temperature

Defect sites on an etched interface are passivated by hydrogen and reopened by dissociation. The sites are alike and independent, all are open at the start, and temperature and hydrogen pressure stay constant during an anneal. Each open site is passivated at the rate ka, proportional to the pressure, and each passivated site reopens at the rate kb. The fraction of sites open after the time s is fs.

For an anneal of duration t, xs = ka·t and rs = kb/ka. Both rates follow the Arrhenius law in bq = 1/(kB·T), with activation energies ef for passivation and ef + dl for dissociation. At fixed t and pressure, xu and ru are the values of ka·t and kb/ka at bq, sa and sb are their constant prefactors, and yu = (1 + ru)·xu.
-/

open Real

namespace HydrogenPassivationOfInterfaceDefectsThe

/-- The explicit expression for the open fraction satisfies the rate equation: its time derivative is the reopening rate kb·(1 − fs) minus the passivation rate ka·fs. -/
theorem open_fraction_satisfies_rate_equation (ka kb s fs : ℝ) (hka : 0 < ka) (hkb : 0 < kb) (hs : 0 < s)
    (efs : fs = (kb + ka * exp ((-(ka + kb)) * s)) / (ka + kb)) :
    deriv (fun s ↦ (kb + ka * exp ((-(ka + kb)) * s)) / (ka + kb)) s = kb * (1 - fs) - ka * fs := by
  subst efs
  have hder : HasDerivAt (fun s ↦ (kb + ka * exp ((-(ka + kb)) * s)) / (ka + kb)) _ s :=
    ((((hasDerivAt_id' _).const_mul (-(ka + kb))).exp.const_mul ka).const_add kb).div_const (ka + kb)
  rw [hder.deriv]
  field_simp
  ring

/-- At the end of the anneal, the expression for the open fraction depends on the two rates and the duration only through xs and rs, and equals (rs + exp(−(1 + rs)·xs))/(1 + rs). -/
theorem open_fraction_in_dimensionless_form (ka xs rs : ℝ) (hka : 0 < ka) (hxs : 0 < xs) (hrs : 0 < rs) :
    (rs * ka + ka * exp ((-(ka + rs * ka)) * (xs / ka))) / (ka + rs * ka) = (rs + exp ((-(1 + rs)) * xs)) / (1 + rs) := by
  field_simp

/-- For fixed anneal time and pressure, the derivative of the final open fraction with respect to bq is exp(−yu)/(1 + ru)² times the difference yu·(ef + (ef + dl)·ru) − dl·ru·(exp(yu) − 1). -/
theorem deriv_open_fraction_wrt_inverse_temperature (sa sb bq ef dl ru xu yu : ℝ) (hsa : 0 < sa) (hsb : 0 < sb) (hbq : 0 < bq) (hef : 0 < ef)
    (hdl : 0 < dl) (eru : ru = sb * exp ((-dl) * bq)) (exu : xu = sa * exp ((-ef) * bq))
    (eyu : yu = (1 + ru) * xu) :
    deriv (fun bq ↦ (sb * exp ((-dl) * bq) + exp (-((1 + sb * exp ((-dl) * bq)) * (sa * exp ((-ef) * bq))))) / (1 + sb * exp ((-dl) * bq))) bq = exp (-yu) / (1 + ru) ^ 2 * (yu * (ef + (ef + dl) * ru) - dl * ru * (exp yu - 1)) := by
  subst eyu exu eru
  have hder : HasDerivAt (fun bq ↦ (sb * exp ((-dl) * bq) + exp (-((1 + sb * exp ((-dl) * bq)) * (sa * exp ((-ef) * bq))))) / (1 + sb * exp ((-dl) * bq))) _ bq :=
    ((((hasDerivAt_id' _).const_mul (-dl)).exp.const_mul sb).fun_add (((((hasDerivAt_id' _).const_mul (-dl)).exp.const_mul sb).const_add 1).fun_mul (((hasDerivAt_id' _).const_mul (-ef)).exp.const_mul sa)).fun_neg.exp).fun_div ((((hasDerivAt_id' _).const_mul (-dl)).exp.const_mul sb).const_add 1) (by positivity)
  rw [hder.deriv]
  simp only [Real.exp_add, Real.exp_sub, Real.exp_neg]
  field_simp
  ring

end HydrogenPassivationOfInterfaceDefectsThe
